import Mathlib

/-!
# Gettering of dissolved cobalt in silicon: derivatives of the residual concentration and of the capture exponent

During an anneal, cobalt dissolved uniformly in a silicon wafer is captured at fixed sinks. In the model, the concentration relaxes from its initial value cc towards the solubility ss at the capture rate kk, so the residual after time tt is ss + (cc − ss)·exp(−kk·tt).

Rate and solubility follow Arrhenius laws in bb = 1/(k_B·T), with T the temperature and activation energies em for capture and es for solubility. The solubility is then Sb = cs·exp(−es·bb), with prefactor cs. The capture exponent (rate times anneal time) is yb = kt·exp(−em·bb), where kt is the rate's prefactor k₀ multiplied by the anneal time.

A measured residual mm gives the capture exponent as ln((cc − ss)/(mm − ss)). Its derivative with respect to a concentration, multiplied by that concentration, is the first-order coefficient of that concentration's relative error. All quantities named are positive.
-/

open Real

namespace GetteringOfDissolvedCobaltInSilicon

/-- The time derivative of the residual ss + (cc − ss)·exp(−kk·tt) is −kk times its excess over the solubility, (cc − ss)·exp(−kk·tt). -/
theorem residual_time_derivative (cc ss kk tt : ℝ) (hcc : 0 < cc) (hss : 0 < ss) (hkk : 0 < kk) (htt : 0 < tt) :
    deriv (fun tt ↦ ss + (cc - ss) * exp ((-kk) * tt)) tt = (-kk) * (cc - ss) * exp ((-kk) * tt) := by
  have hder : HasDerivAt (fun tt ↦ ss + (cc - ss) * exp ((-kk) * tt)) _ tt :=
    (((hasDerivAt_id' _).const_mul (-kk)).exp.const_mul (cc - ss)).const_add ss
  rw [hder.deriv]
  ring

/-- At fixed anneal time, with Arrhenius laws for the solubility and the capture rate, the derivative of the residual with respect to bb = 1/(k_B·T) is −es·Sb·(1 − exp(−yb)) + (cc − Sb)·em·yb·exp(−yb). -/
theorem residual_inverse_temperature_derivative (cc em es bb kt cs Sb yb : ℝ) (hcc : 0 < cc) (hem : 0 < em) (hes : 0 < es) (hbb : 0 < bb)
    (hkt : 0 < kt) (hcs : 0 < cs) (eSb : Sb = cs * exp ((-es) * bb))
    (eyb : yb = kt * exp ((-em) * bb)) :
    deriv (fun bb ↦ cs * exp ((-es) * bb) + (cc - cs * exp ((-es) * bb)) * exp (-(kt * exp ((-em) * bb)))) bb = (-es) * Sb * (1 - exp (-yb)) + (cc - Sb) * em * yb * exp (-yb) := by
  subst eyb eSb
  have hder : HasDerivAt (fun bb ↦ cs * exp ((-es) * bb) + (cc - cs * exp ((-es) * bb)) * exp (-(kt * exp ((-em) * bb)))) _ bb :=
    (((hasDerivAt_id' _).const_mul (-es)).exp.const_mul cs).fun_add (((((hasDerivAt_id' _).const_mul (-es)).exp.const_mul cs).const_sub cc).fun_mul (((hasDerivAt_id' _).const_mul (-em)).exp.const_mul kt).fun_neg.exp)
  rw [hder.deriv]
  ring

/-- At fixed residual mm and solubility ss, the initial concentration cc times the derivative of the capture exponent ln((cc − ss)/(mm − ss)) with respect to cc equals cc/(cc − ss), provided cc and mm both differ from ss. -/
theorem capture_exponent_sensitivity_to_initial_concentration (cc mm ss : ℝ) (hcc : 0 < cc) (hmm : 0 < mm) (hss : 0 < ss) (hne : mm - ss ≠ 0)
    (hne1 : cc - ss ≠ 0) :
    cc * deriv (fun cc ↦ log ((cc - ss) / (mm - ss))) cc = cc / (cc - ss) := by
  have hder : HasDerivAt (fun cc ↦ log ((cc - ss) / (mm - ss))) _ cc :=
    (((hasDerivAt_id' _).sub_const ss).div_const (mm - ss)).log (by positivity)
  rw [hder.deriv]
  field_simp

/-- At fixed initial concentration cc and residual mm, the solubility ss times the derivative of the capture exponent ln((cc − ss)/(mm − ss)) with respect to ss equals ss/(mm − ss) − ss/(cc − ss), provided cc and mm both differ from ss. -/
theorem capture_exponent_sensitivity_to_solubility (cc mm ss : ℝ) (hcc : 0 < cc) (hmm : 0 < mm) (hss : 0 < ss) (hne : mm - ss ≠ 0)
    (hne1 : cc - ss ≠ 0) :
    ss * deriv (fun ss ↦ log ((cc - ss) / (mm - ss))) ss = ss / (mm - ss) - ss / (cc - ss) := by
  have hder : HasDerivAt (fun ss ↦ log ((cc - ss) / (mm - ss))) _ ss :=
    (((hasDerivAt_id' _).const_sub cc).fun_div ((hasDerivAt_id' _).const_sub mm) hne).log (by positivity)
  rw [hder.deriv]
  field_simp
  ring

end GetteringOfDissolvedCobaltInSilicon
